import Mathlib

/-!
# Rotating a spin-2 multiplet built from two boson modes

Angular momentum states are built from two boson modes with commuting creation operators u = a† and v = b†: the state |j,m⟩ is proportional to u^(j+m) v^(j−m) acting on the vacuum. The five levels with j = 2, such as F = 2 of ²³Na, hold four quanta. The rotation U = exp(−iβJ_y) leaves the vacuum unchanged and turns u and v into ut = cc·u + ss·v and vt = cc·v − ss·u; these forms are taken as premises. Here th is the rotation angle β, cc = cos(th/2), ss = sin(th/2) and qq = cc² − ss². Multiplying out products of ut and vt gives, up to the norms of the monomials, the entries of Wigner's d matrix for j = 2. In the theorems, positive real numbers stand in for the commuting operators u and v, and th is positive.
-/

open Real

namespace RotatingASpinMultipletBuiltFrom

/-- The derivative of the rotated mode cos(th/2)·u + sin(th/2)·v with respect to the rotation angle th, at fixed u and v, is vt/2. -/
theorem deriv_rotated_u_eq_half_rotated_v (th u v cc ss vt : ℝ) (hth : 0 < th) (hu : 0 < u) (hv : 0 < v) (ecc : cc = cos (th / 2))
    (ess : ss = sin (th / 2)) (evt : vt = cc * v - ss * u) :
    deriv (fun th ↦ cos (th / 2) * u + sin (th / 2) * v) th = vt / 2 := by
  subst evt ess ecc
  have hder : HasDerivAt (fun th ↦ cos (th / 2) * u + sin (th / 2) * v) _ th :=
    (((hasDerivAt_id' _).div_const 2).cos.mul_const u).fun_add (((hasDerivAt_id' _).div_const 2).sin.mul_const v)
  rw [hder.deriv]
  ring

/-- The derivative of the rotated mode cos(th/2)·v − sin(th/2)·u with respect to the rotation angle th, at fixed u and v, is −ut/2. -/
theorem deriv_rotated_v_eq_neg_half_rotated_u (th u v cc ss ut : ℝ) (hth : 0 < th) (hu : 0 < u) (hv : 0 < v) (ecc : cc = cos (th / 2))
    (ess : ss = sin (th / 2)) (eut : ut = cc * u + ss * v) :
    deriv (fun th ↦ cos (th / 2) * v - sin (th / 2) * u) th = (-ut) / 2 := by
  subst eut ess ecc
  have hder : HasDerivAt (fun th ↦ cos (th / 2) * v - sin (th / 2) * u) _ th :=
    (((hasDerivAt_id' _).div_const 2).cos.mul_const v).fun_sub (((hasDerivAt_id' _).div_const 2).sin.mul_const u)
  rw [hder.deriv]
  ring

/-- The polynomial ut⁴ of the rotated m = 2 level expands in u⁴, u³v, u²v², uv³, v⁴ with coefficients cc⁴, 4·cc³·ss, 6·cc²·ss², 4·cc·ss³ and ss⁴. -/
theorem rotated_m_two_polynomial_expansion (th u v cc ss ut : ℝ) (hth : 0 < th) (hu : 0 < u) (hv : 0 < v) (ecc : cc = cos (th / 2))
    (ess : ss = sin (th / 2)) (eut : ut = cc * u + ss * v) :
    ut ^ 4 = cc ^ 4 * u ^ 4 + 4 * cc ^ 3 * ss * u ^ 3 * v + 6 * cc ^ 2 * ss ^ 2 * u ^ 2 * v ^ 2 + 4 * cc * ss ^ 3 * u * v ^ 3 + ss ^ 4 * v ^ 4 := by
  subst eut ess ecc
  ring

/-- The polynomial ut³·vt of the rotated m = 1 level expands in u⁴, u³v, u²v², uv³, v⁴ with coefficients −cc³·ss, cc²·(cc² − 3·ss²), 3·cc·ss·qq, ss²·(3·cc² − ss²) and cc·ss³. -/
theorem rotated_m_one_polynomial_expansion (th u v cc ss qq ut vt : ℝ) (hth : 0 < th) (hu : 0 < u) (hv : 0 < v)
    (ecc : cc = cos (th / 2)) (ess : ss = sin (th / 2)) (eqq : qq = cc ^ 2 - ss ^ 2)
    (eut : ut = cc * u + ss * v) (evt : vt = cc * v - ss * u) :
    ut ^ 3 * vt = (-cc ^ 3) * ss * u ^ 4 + cc ^ 2 * (cc ^ 2 - 3 * ss ^ 2) * u ^ 3 * v + 3 * cc * ss * qq * u ^ 2 * v ^ 2 + ss ^ 2 * (3 * cc ^ 2 - ss ^ 2) * u * v ^ 3 + cc * ss ^ 3 * v ^ 4 := by
  subst evt eut eqq ess ecc
  ring

/-- The polynomial ut²·vt² of the rotated m = 0 level is the square of −cc·ss·u² + qq·u·v + cc·ss·v². -/
theorem rotated_m_zero_polynomial_eq_square (th u v cc ss qq ut vt : ℝ) (hth : 0 < th) (hu : 0 < u) (hv : 0 < v)
    (ecc : cc = cos (th / 2)) (ess : ss = sin (th / 2)) (eqq : qq = cc ^ 2 - ss ^ 2)
    (eut : ut = cc * u + ss * v) (evt : vt = cc * v - ss * u) :
    ut ^ 2 * vt ^ 2 = ((-cc) * ss * u ^ 2 + qq * u * v + cc * ss * v ^ 2) ^ 2 := by
  subst evt eut eqq ess ecc
  ring

end RotatingASpinMultipletBuiltFrom
